import Mathlib

/-!
# Steady flux of a charged oxidant across a biased silica layer

A dilute oxidant crosses a silica layer from the entry face x = 0, at concentration C0, to the silicon at x = L, a perfect sink. Transport is steady, with diffusion coefficient D and thermal energy kT. Neglecting space charge, the potential is φ(x) = Va(1−x/L), with voltage Va > 0. The ion's charge has magnitude qa, and u > 0 is the potential energy it loses in crossing under aiding bias, in units of kT.

The field factor is g(u) = u/(1−exp(−u)), with gp = g(u) (aiding bias) and gm = g(−u) (opposing bias). Cp is the concentration C(x) = C0(1−exp(−u(1−x/L)))/(1−exp(−u)). Cq and Cneg are the concentrations for charges +qa and −qa, with u replaced by +qa·Va/kT and −qa·Va/kT. With ep the oxide's permittivity, the parabola p(x) = qa²·C0·x(L−x)/(2·ep·kT) bounds the space-charge correction to the ion's potential energy in units of kT.
-/

open Real

namespace SteadyFluxOfAChargedOxidant

/-- The concentration profile C(x) takes the value C0 at the entry face x = 0. -/
theorem concentration_at_entry_face (L C0 u : ℝ) (hL : 0 < L) (hC0 : 0 < C0) (hu : 0 < u) (hne : 1 - exp (-u) ≠ 0) :
    C0 * (1 - exp ((-u) * (1 - 0 / L))) / (1 - exp (-u)) = C0 := by
  grind

/-- For the profile C(x), the diffusion flux −D·dC/dx equals (D·C0/L)·g(u)·exp(−u(1−x/L)). -/
theorem diffusion_part_of_flux (x L D C0 u gp : ℝ) (hx : 0 < x) (hL : 0 < L) (hD : 0 < D) (hC0 : 0 < C0) (hu : 0 < u)
    (hne : 1 - exp (-u) ≠ 0) (egp : gp = u / (1 - exp (-u))) :
    (-D) * deriv (fun x ↦ C0 * (1 - exp ((-u) * (1 - x / L))) / (1 - exp (-u))) x = D * C0 / L * gp * exp ((-u) * (1 - x / L)) := by
  subst egp
  have hder : HasDerivAt (fun x ↦ C0 * (1 - exp ((-u) * (1 - x / L))) / (1 - exp (-u))) _ x :=
    ((((((hasDerivAt_id' _).div_const L).const_sub 1).const_mul (-u)).exp.const_sub 1).const_mul C0).div_const (1 - exp (-u))
  rw [hder.deriv]
  ring

/-- The drift velocity D·u/L times the concentration C(x) equals (D·C0/L)·g(u)·(1−exp(−u(1−x/L))). -/
theorem drift_part_of_flux (x L D C0 u Cp gp : ℝ) (hx : 0 < x) (hL : 0 < L) (hD : 0 < D) (hC0 : 0 < C0) (hu : 0 < u)
    (hne : 1 - exp (-u) ≠ 0)
    (eCp : Cp = C0 * (1 - exp ((-u) * (1 - x / L))) / (1 - exp (-u)))
    (egp : gp = u / (1 - exp (-u))) :
    D * u / L * Cp = D * C0 / L * gp * (1 - exp ((-u) * (1 - x / L))) := by
  subst egp eCp
  ring

/-- For charge +qa with the profile Cq in the linear potential, the diffusion and drift fluxes add up to (D·C0/L)·(qa·Va/kT)/(1−exp(−qa·Va/kT)), which does not depend on x. -/
theorem total_flux_of_positive_ion_under_aiding_bias (x L D C0 kT qa Va Cq : ℝ) (hx : 0 < x) (hL : 0 < L) (hD : 0 < D) (hC0 : 0 < C0)
    (hkT : 0 < kT) (hqa : 0 < qa) (hVa : 0 < Va) (hne : 1 - exp (-(qa * Va / kT)) ≠ 0)
    (hne1 : 1 - exp ((-qa) * Va / kT) ≠ 0)
    (eCq : Cq = C0 * (1 - exp ((-(qa * Va / kT)) * (1 - x / L))) / (1 - exp (-(qa * Va / kT)))) :
    (-D) * deriv (fun x ↦ C0 * (1 - exp ((-(qa * Va / kT)) * (1 - x / L))) / (1 - exp (-(qa * Va / kT)))) x - D * qa / kT * Cq * deriv (fun x ↦ Va * (1 - x / L)) x = D * C0 / L * (qa * Va / kT) / (1 - exp ((-qa) * Va / kT)) := by
  subst eCq
  have hder1 : HasDerivAt (fun x ↦ C0 * (1 - exp ((-(qa * Va / kT)) * (1 - x / L))) / (1 - exp (-(qa * Va / kT)))) _ x :=
    ((((((hasDerivAt_id' _).div_const L).const_sub 1).const_mul (-(qa * Va / kT))).exp.const_sub 1).const_mul C0).div_const (1 - exp (-(qa * Va / kT)))
  have hder2 : HasDerivAt (fun x ↦ Va * (1 - x / L)) _ x :=
    (((hasDerivAt_id' _).div_const L).const_sub 1).const_mul Va
  rw [hder1.deriv, hder2.deriv]
  ring

/-- For charge −qa with the profile Cneg in the linear potential, the diffusion and drift fluxes add up to (D·C0/L)·(qa·Va/kT)/(exp(qa·Va/kT)−1), which does not depend on x. -/
theorem total_flux_of_negative_ion_under_opposing_bias (x L D C0 kT qa Va Cneg : ℝ) (hx : 0 < x) (hL : 0 < L) (hD : 0 < D) (hC0 : 0 < C0)
    (hkT : 0 < kT) (hqa : 0 < qa) (hVa : 0 < Va) (hne : 1 - exp (-((-qa) * Va / kT)) ≠ 0)
    (hne1 : exp (qa * Va / kT) - 1 ≠ 0)
    (eCneg : Cneg = C0 * (1 - exp ((-((-qa) * Va / kT)) * (1 - x / L))) / (1 - exp (-((-qa) * Va / kT)))) :
    (-D) * deriv (fun x ↦ C0 * (1 - exp ((-((-qa) * Va / kT)) * (1 - x / L))) / (1 - exp (-((-qa) * Va / kT)))) x + D * qa / kT * Cneg * deriv (fun x ↦ Va * (1 - x / L)) x = D * C0 / L * (qa * Va / kT) / (exp (qa * Va / kT) - 1) := by
  subst eCneg
  have hder1 : HasDerivAt (fun x ↦ C0 * (1 - exp ((-((-qa) * Va / kT)) * (1 - x / L))) / (1 - exp (-((-qa) * Va / kT)))) _ x :=
    ((((((hasDerivAt_id' _).div_const L).const_sub 1).const_mul (-((-qa) * Va / kT))).exp.const_sub 1).const_mul C0).div_const (1 - exp (-((-qa) * Va / kT)))
  have hder2 : HasDerivAt (fun x ↦ Va * (1 - x / L)) _ x :=
    (((hasDerivAt_id' _).div_const L).const_sub 1).const_mul Va
  rw [hder1.deriv, hder2.deriv]
  grind

/-- Replacing u by −u in the field factor gives g(−u) = u/(exp(u)−1). -/
theorem field_factor_under_reversed_bias (u gm : ℝ) (hu : 0 < u) (hne : exp u - 1 ≠ 0) (hne1 : 1 - exp (-(-u)) ≠ 0)
    (egm : gm = u / (exp u - 1)) :
    (-u) / (1 - exp (-(-u))) = gm := by
  subst egm
  grind

/-- The field factors for aiding and opposing bias of equal magnitude have the ratio g(u)/g(−u) = exp(u). -/
theorem ratio_of_aiding_to_opposing_field_factor (u gm gp : ℝ) (hu : 0 < u) (hne : exp u - 1 ≠ 0) (hne1 : 1 - exp (-u) ≠ 0)
    (hne2 : gm ≠ 0) (egm : gm = u / (exp u - 1)) (egp : gp = u / (1 - exp (-u))) :
    gp / gm = exp u := by
  subst egp egm
  simp only [Real.exp_add, Real.exp_sub, Real.exp_neg]
  field_simp

/-- The field factors for aiding and opposing bias of equal magnitude differ by g(u) − g(−u) = u. -/
theorem difference_of_aiding_and_opposing_field_factors (u gm gp : ℝ) (hu : 0 < u) (hne : exp u - 1 ≠ 0) (hne1 : 1 - exp (-u) ≠ 0)
    (egm : gm = u / (exp u - 1)) (egp : gp = u / (1 - exp (-u))) :
    gp - gm = u := by
  subst egp egm
  simp only [Real.exp_add, Real.exp_sub, Real.exp_neg]
  field_simp

/-- The field factor for an opposing bias can be written with the Boltzmann factor exp(−u) as g(−u) = u·exp(−u)/(1−exp(−u)). -/
theorem opposing_field_factor_in_terms_of_boltzmann_factor (u gm : ℝ) (hu : 0 < u) (hne : exp u - 1 ≠ 0) (hne1 : 1 - exp (-u) ≠ 0)
    (egm : gm = u / (exp u - 1)) :
    gm = u * exp (-u) / (1 - exp (-u)) := by
  subst egm
  simp only [Real.exp_add, Real.exp_sub, Real.exp_neg]
  field_simp

/-- The derivative of the parabola p(x) with respect to x vanishes at the middle of the layer, x = L/2. -/
theorem space_charge_parabola_stationary_at_midplane (L C0 kT qa ep : ℝ) (hL : 0 < L) (hC0 : 0 < C0) (hkT : 0 < kT) (hqa : 0 < qa)
    (hep : 0 < ep) :
    deriv (fun x ↦ qa ^ 2 * C0 * x * (L - x) / (2 * ep * kT)) (L / 2) = 0 := by
  have hder : HasDerivAt (fun x ↦ qa ^ 2 * C0 * x * (L - x) / (2 * ep * kT)) _ (L / 2) :=
    (((hasDerivAt_id' _).const_mul (qa ^ 2 * C0)).fun_mul ((hasDerivAt_id' _).const_sub L)).div_const (2 * ep * kT)
  rw [hder.deriv]
  ring

/-- At the middle of the layer, the parabola has the value p(L/2) = qa²·C0·L²/(8·ep·kT). -/
theorem space_charge_parabola_value_at_midplane (L C0 kT qa ep : ℝ) (hL : 0 < L) (hC0 : 0 < C0) (hkT : 0 < kT) (hqa : 0 < qa)
    (hep : 0 < ep) :
    qa ^ 2 * C0 * (L / 2) * (L - L / 2) / (2 * ep * kT) = qa ^ 2 * C0 * L ^ 2 / (8 * ep * kT) := by
  ring

end SteadyFluxOfAChargedOxidant
